import Mathlib

/-!
# Berry curvature and connection at a crossing with complex coupling

Two electronic states depend on nuclear coordinates x, y through H = A[−cos θ σ_z + sin θ (cos(Wy) σ_x + sin(Wy) σ_y)], with constant gap 2A and mixing angle θ(x) = 2 arctan(exp(x/ℓ)). The Berry connection is taken as given: its x component vanishes, and its y component is −(W/2)(1 − cos θ) on the lower surface (aylo) and −(W/2)(1 + cos θ) on the upper (ayup). The Berry curvature is therefore the x derivative of the y component. On one surface, the conserved quantity K = p_y + (ħW/2)σ_z takes the form Π_y + ħa_y + ħW/2, with Π_y the kinetic momentum and a_y the connection's y component.

Symbols: wq is W, the gradient of the coupling's phase along y; Lx is the crossing width ℓ > 0; th is θ; thp is dθ/dx; hb is ħ; Omlo is the lower-surface curvature −(W/2)θ′ sin θ.
-/

open Real

namespace BerryCurvatureAndConnectionAtA

/-- For θ = 2 arctan(exp(x/ℓ)), the x derivative of the lower-surface connection component −(W/2)(1 − cos θ) equals the Berry curvature −(W/2)θ′ sin θ. -/
theorem berry_curvature_lower_surface (x wq Lx th thp Omlo : ℝ) (hLx : 0 < Lx) (eth : th = 2 * arctan (exp (x / Lx)))
    (ethp : thp = deriv (fun x ↦ 2 * arctan (exp (x / Lx))) x)
    (eOmlo : Omlo = (-(wq / 2)) * thp * sin th) :
    deriv (fun x ↦ (-(wq / 2)) * (1 - cos (2 * arctan (exp (x / Lx))))) x = Omlo := by
  subst eOmlo ethp eth
  have hder1 : HasDerivAt (fun x ↦ (-(wq / 2)) * (1 - cos (2 * arctan (exp (x / Lx))))) _ x :=
    ((((hasDerivAt_id' _).div_const Lx).exp.arctan.const_mul 2).cos.const_sub 1).const_mul (-(wq / 2))
  have hder2 : HasDerivAt (fun x ↦ 2 * arctan (exp (x / Lx))) _ x :=
    ((hasDerivAt_id' _).div_const Lx).exp.arctan.const_mul 2
  rw [hder1.deriv, hder2.deriv]
  ring

/-- For θ = 2 arctan(exp(x/ℓ)), the x derivative of the upper-surface connection component −(W/2)(1 + cos θ) equals +(W/2)θ′ sin θ. -/
theorem berry_curvature_upper_surface (x wq Lx th thp : ℝ) (hLx : 0 < Lx) (eth : th = 2 * arctan (exp (x / Lx)))
    (ethp : thp = deriv (fun x ↦ 2 * arctan (exp (x / Lx))) x) :
    deriv (fun x ↦ (-(wq / 2)) * (1 + cos (2 * arctan (exp (x / Lx))))) x = wq / 2 * thp * sin th := by
  subst ethp eth
  have hder1 : HasDerivAt (fun x ↦ (-(wq / 2)) * (1 + cos (2 * arctan (exp (x / Lx))))) _ x :=
    ((((hasDerivAt_id' _).div_const Lx).exp.arctan.const_mul 2).cos.const_add 1).const_mul (-(wq / 2))
  have hder2 : HasDerivAt (fun x ↦ 2 * arctan (exp (x / Lx))) _ x :=
    ((hasDerivAt_id' _).div_const Lx).exp.arctan.const_mul 2
  rw [hder1.deriv, hder2.deriv]
  ring

/-- On the lower surface, ħa_y + ħW/2, the term added to the kinetic momentum in K, equals +(ħW/2) cos θ. -/
theorem electronic_part_of_conserved_momentum_lower_surface (x wq Lx hb th aylo : ℝ) (hLx : 0 < Lx) (hhb : 0 < hb)
    (eth : th = 2 * arctan (exp (x / Lx))) (eaylo : aylo = (-(wq / 2)) * (1 - cos th)) :
    hb * aylo + hb * wq / 2 = hb * wq * cos th / 2 := by
  subst eaylo eth
  ring

/-- On the upper surface, ħa_y + ħW/2, the term added to the kinetic momentum in K, equals −(ħW/2) cos θ. -/
theorem electronic_part_of_conserved_momentum_upper_surface (x wq Lx hb th ayup : ℝ) (hLx : 0 < Lx) (hhb : 0 < hb)
    (eth : th = 2 * arctan (exp (x / Lx))) (eayup : ayup = (-(wq / 2)) * (1 + cos th)) :
    hb * ayup + hb * wq / 2 = (-hb) * wq * cos th / 2 := by
  subst eayup eth
  ring

end BerryCurvatureAndConnectionAtA
